import Mathlib

/-!
# Two-state positron trapping at vacancies

Positrons in a crystal annihilate at rate lB in the bulk state and at the smaller rate lD in a vacancy. Vacancies of one kind trap them from the bulk state at rate k and do not release them. All rates are constant, and at time t = 0 every positron is in the bulk state.

The difference lB − lD is d, and L1 = lB + k is the total rate of loss from the bulk state. The probabilities that a positron is alive at time t in the bulk state and in a vacancy are nB = exp(−L1·t) and nD = k/(d + k)·(exp(−lD·t) − exp(−L1·t)). The lifetime spectrum has two exponential components with decay constants L1 and lD; their areas are the intensities I1s = d/(d + k) and I2s = k/(d + k). The mean positron lifetime is tm = (1/lB)·(1 + k/lD)/(1 + k/lB).
-/

open Real

namespace TwoStatePositronTrappingAtVacancies

/-- The probability of being alive in the bulk state changes at the rate −(lB + k)·nB, the loss by annihilation and trapping. -/
theorem bulk_probability_satisfies_rate_equation (lD d k t lB L1 nB : ℝ) (hlD : 0 < lD) (hd : 0 < d) (hk : 0 < k) (ht : 0 < t)
    (elB : lB = lD + d) (eL1 : L1 = lB + k) (enB : nB = exp ((-L1) * t)) :
    deriv (fun t ↦ exp ((-(lD + d + k)) * t)) t = (-(lB + k)) * nB := by
  subst enB eL1 elB
  have hder : HasDerivAt (fun t ↦ exp ((-(lD + d + k)) * t)) _ t :=
    ((hasDerivAt_id' _).const_mul (-(lD + d + k))).exp
  rw [hder.deriv]
  ring

/-- The probability of being alive in a vacancy changes at the rate k·nB − lD·nD, the gain by trapping minus the loss by annihilation. -/
theorem vacancy_probability_satisfies_rate_equation (lD d k t lB L1 nB nD : ℝ) (hlD : 0 < lD) (hd : 0 < d) (hk : 0 < k) (ht : 0 < t)
    (elB : lB = lD + d) (eL1 : L1 = lB + k) (enB : nB = exp ((-L1) * t))
    (enD : nD = k / (d + k) * (exp ((-lD) * t) - exp ((-L1) * t))) :
    deriv (fun t ↦ k / (d + k) * (exp ((-lD) * t) - exp ((-(lD + d + k)) * t))) t = k * nB - lD * nD := by
  subst enD enB eL1 elB
  have hder : HasDerivAt (fun t ↦ k / (d + k) * (exp ((-lD) * t) - exp ((-(lD + d + k)) * t))) _ t :=
    (((hasDerivAt_id' _).const_mul (-lD)).exp.fun_sub ((hasDerivAt_id' _).const_mul (-(lD + d + k))).exp).const_mul (k / (d + k))
  rw [hder.deriv]
  field_simp
  ring

/-- The expression for the probability of being alive in a vacancy is zero at t = 0. -/
theorem vacancy_probability_zero_at_start (lD d k : ℝ) (hlD : 0 < lD) (hd : 0 < d) (hk : 0 < k) :
    k / (d + k) * (exp ((-lD) * 0) - exp ((-(lD + d + k)) * 0)) = 0 := by
  ring

/-- The probability of being alive in either state is a sum of two exponentials with decay constants L1 and lD, whose coefficients are I1s and I2s. -/
theorem survival_probability_eq_two_exponentials (lD d k t I1s I2s lB L1 nB nD : ℝ) (hlD : 0 < lD) (hd : 0 < d) (hk : 0 < k) (ht : 0 < t)
    (eI1s : I1s = d / (d + k)) (eI2s : I2s = k / (d + k)) (elB : lB = lD + d)
    (eL1 : L1 = lB + k) (enB : nB = exp ((-L1) * t))
    (enD : nD = k / (d + k) * (exp ((-lD) * t) - exp ((-L1) * t))) :
    nB + nD = I1s * exp ((-L1) * t) + I2s * exp ((-lD) * t) := by
  subst enD enB eL1 elB eI2s eI1s
  field_simp
  ring

/-- The annihilation rate, which is minus the time derivative of the survival probability, is a sum of two exponentials with the prefactors I1s·L1 and I2s·lD. -/
theorem lifetime_spectrum_eq_two_exponentials (lD d k t I1s I2s lB L1 : ℝ) (hlD : 0 < lD) (hd : 0 < d) (hk : 0 < k) (ht : 0 < t)
    (eI1s : I1s = d / (d + k)) (eI2s : I2s = k / (d + k)) (elB : lB = lD + d)
    (eL1 : L1 = lB + k) :
    -deriv (fun t ↦ exp ((-(lD + d + k)) * t) + k / (d + k) * (exp ((-lD) * t) - exp ((-(lD + d + k)) * t))) t = I1s * L1 * exp ((-L1) * t) + I2s * lD * exp ((-lD) * t) := by
  subst eL1 elB eI2s eI1s
  have hder : HasDerivAt (fun t ↦ exp ((-(lD + d + k)) * t) + k / (d + k) * (exp ((-lD) * t) - exp ((-(lD + d + k)) * t))) _ t :=
    ((hasDerivAt_id' _).const_mul (-(lD + d + k))).exp.fun_add ((((hasDerivAt_id' _).const_mul (-lD)).exp.fun_sub ((hasDerivAt_id' _).const_mul (-(lD + d + k))).exp).const_mul (k / (d + k)))
  rw [hder.deriv]
  field_simp
  ring

/-- The trapping rate equals the intensity ratio I2s/I1s times the difference between the bulk and vacancy annihilation rates. -/
theorem trapping_rate_from_intensity_ratio (lD d k I1s I2s lB : ℝ) (hlD : 0 < lD) (hd : 0 < d) (hk : 0 < k)
    (eI1s : I1s = d / (d + k)) (eI2s : I2s = k / (d + k)) (elB : lB = lD + d) :
    I2s / I1s * (lB - lD) = k := by
  subst elB eI2s eI1s
  field_simp
  ring

/-- The intensity I2s divided by k/(lB + k), the fraction of positrons that annihilate in vacancies, equals (lB + k)/(lB − lD + k). -/
theorem ratio_of_second_intensity_to_trapped_fraction (lD d k I2s lB : ℝ) (hlD : 0 < lD) (hd : 0 < d) (hk : 0 < k) (hne : lB - lD + k ≠ 0)
    (eI2s : I2s = k / (d + k)) (elB : lB = lD + d) :
    I2s / (k / (lB + k)) = (lB + k) / (lB - lD + k) := by
  subst elB eI2s
  field_simp
  ring

/-- The component lifetimes 1/L1 and 1/lD, weighted with their intensities, add up to the mean positron lifetime tm. -/
theorem mean_lifetime_eq_intensity_weighted_lifetimes (lD d k I1s I2s lB L1 tm : ℝ) (hlD : 0 < lD) (hd : 0 < d) (hk : 0 < k)
    (eI1s : I1s = d / (d + k)) (eI2s : I2s = k / (d + k)) (elB : lB = lD + d)
    (eL1 : L1 = lB + k) (etm : tm = 1 / lB * (1 + k / lD) / (1 + k / lB)) :
    I1s / L1 + I2s / lD = tm := by
  subst etm eL1 elB eI2s eI1s
  field_simp
  ring

/-- The decay constants L1 and lD of the two components, weighted with their intensities, add up to the bulk annihilation rate. -/
theorem bulk_rate_eq_intensity_weighted_decay_constants (lD d k I1s I2s lB L1 : ℝ) (hlD : 0 < lD) (hd : 0 < d) (hk : 0 < k)
    (eI1s : I1s = d / (d + k)) (eI2s : I2s = k / (d + k)) (elB : lB = lD + d)
    (eL1 : L1 = lB + k) :
    I1s * L1 + I2s * lD = lB := by
  subst eL1 elB eI2s eI1s
  field_simp
  ring

/-- The trapping rate equals the intensity I2s times the difference L1 − lD between the two decay constants. -/
theorem trapping_rate_from_decay_constants (lD d k I2s lB L1 : ℝ) (hlD : 0 < lD) (hd : 0 < d) (hk : 0 < k)
    (eI2s : I2s = k / (d + k)) (elB : lB = lD + d) (eL1 : L1 = lB + k) :
    I2s * (L1 - lD) = k := by
  subst eL1 elB eI2s
  field_simp
  ring

end TwoStatePositronTrappingAtVacancies
